import Mathlib

/-!
# Copper vias in a Gaussian hot spot

A chip carries copper vias whose lifetimes follow a Weibull law with common slope b. The Weibull scale depends on temperature by an Arrhenius law, and E is the activation energy divided by the Boltzmann constant. The chip has a Gaussian hot spot: the local temperature is T = G + D·u, where G is the background temperature, D is the temperature rise at the centre, and u = exp(−r²/(2s²)) at distance r from the centre, with spot width s. The peak temperature is G + D. A via at temperature T counts as exp(−b·E·(1/T − 1/(G + D))) vias at the peak.

To sum these weights over the area, r is replaced by the variable x = (1 − u)/(1 − w·(1 − u)), where w = D/(G + D). The area element r dr then becomes s² dx/((1 + w·x)·(1 − (1 − w)·x)).
-/

open Real

namespace CopperViasInAGaussianHot

/-- The inverse local temperature minus the inverse peak temperature, multiplied by b·E, equals a·(1 − u)/(1 − w·(1 − u)). Here a = b·E·D/(G + D)² and w = D/(G + D). -/
theorem scaled_inverse_temperature_difference_eq (b E G D u : ℝ) (hb : 0 < b) (hE : 0 < E) (hG : 0 < G) (hD : 0 < D) (hu : 0 < u)
    (hne : 1 - D / (G + D) * (1 - u) ≠ 0) :
    b * E * (1 / (G + D * u) - 1 / (G + D)) = b * E * D / (G + D) ^ 2 * (1 - u) / (1 - D / (G + D) * (1 - u)) := by
  grind

/-- The area factor 1/((1 + w·x)·(1 − (1 − w)·x)) has the derivative 1 − 2·w with respect to x at the spot centre, x = 0. -/
theorem deriv_area_factor_at_spot_centre (w : ℝ) (hw : 0 < w) (hne : (1 + w * 0) * (1 - (1 - w) * 0) ≠ 0) :
    deriv (fun x ↦ 1 / ((1 + w * x) * (1 - (1 - w) * x))) 0 = 1 - 2 * w := by
  have hder : HasDerivAt (fun x ↦ 1 / ((1 + w * x) * (1 - (1 - w) * x))) _ 0 :=
    (hasDerivAt_const _ 1).fun_div ((((hasDerivAt_id' _).const_mul w).const_add 1).fun_mul (((hasDerivAt_id' _).const_mul (1 - w)).const_sub 1)) (by positivity)
  rw [hder.deriv]
  ring

end CopperViasInAGaussianHot
